import Mathlib

/-!
# Random chain scission: the uncut chains' share in the weight-average molar mass

Linear polymer chains of one molar mass M₀, treated as continuous, are cut independently and uniformly by irradiation. Nothing unzips or crosslinks, and all fragments stay in the film. The number of cuts per original chain is Poisson distributed with mean x > 0, so uncut chains hold the mass fraction exp(−x).

S1 and S2 are the first and second moments of the fragments' reduced length M/M₀, per original chain, with uncut chains omitted: S1 = 1 − exp(−x) and S2 = 2(exp(−x) − 1 + x)/x² − exp(−x). Wbad = S2/S1 is the weight-average molar mass of the cut material alone, and Wgood = 2(exp(−x) − 1 + x)/x² is that of the whole film, both in units of M₀. The relative shortfall from omitting uncut chains is err = 1 − Wbad/Wgood. The theorems take these expressions as hypotheses.
-/

open Real

namespace RandomChainScissionTheUncutChains

/-- The film's reduced weight average Wgood equals the mean of Wbad for the cut material and 1 for the uncut chains, weighted by their mass fractions 1 − exp(−x) and exp(−x). -/
theorem weight_average_is_mass_weighted_mean_of_cut_and_uncut (x S1 S2 Wbad Wgood : ℝ) (hx : 0 < x) (hne : S1 ≠ 0) (eS1 : S1 = 1 - exp (-x))
    (eS2 : S2 = 2 * (exp (-x) - 1 + x) / x ^ 2 - exp (-x)) (eWbad : Wbad = S2 / S1)
    (eWgood : Wgood = 2 * (exp (-x) - 1 + x) / x ^ 2) :
    (1 - exp (-x)) * Wbad + exp (-x) = Wgood := by
  subst eWgood eWbad eS2 eS1
  field_simp
  ring

/-- The relative shortfall err of the weight average when uncut chains are omitted equals exp(−x)·(1 − Wbad)/Wgood. -/
theorem relative_shortfall_from_omitting_uncut_chains (x S1 S2 Wbad Wgood err : ℝ) (hx : 0 < x) (hne : S1 ≠ 0) (hne1 : Wgood ≠ 0)
    (eS1 : S1 = 1 - exp (-x)) (eS2 : S2 = 2 * (exp (-x) - 1 + x) / x ^ 2 - exp (-x))
    (eWbad : Wbad = S2 / S1) (eWgood : Wgood = 2 * (exp (-x) - 1 + x) / x ^ 2)
    (eerr : err = 1 - Wbad / Wgood) :
    exp (-x) * (1 - Wbad) / Wgood = err := by
  subst eerr eWgood eWbad eS2 eS1
  grind

end RandomChainScissionTheUncutChains
